import Mathlib

/-!
# Bloch–Siegert shift and transmission phase of a resonator coupled to a double quantum dot

A microwave resonator is coupled to a double quantum dot holding one electron. The drive is weak, the dot is in its ground state, and its damping is neglected. To second order in the coupling, the dot moves the resonator frequency down by the sum of a rotating-wave shift and a Bloch–Siegert shift, the latter coming from the coupling terms that the rotating-wave approximation drops.

The angular frequencies of resonator and dot are wr and wq. With the dot above the resonator, (wq - wr) / (wq + wr) is the Bloch–Siegert shift divided by the rotating-wave shift. The total photon loss rate of the resonator is k, and y is the downward shift of its angular frequency. For a probe at the unshifted resonator frequency, the transmission phase is arctan (2 * y / k).
-/

open Real

namespace BlochSiegertShiftAndTransmissionPhase

/-- The derivative of the ratio of the Bloch–Siegert shift to the rotating-wave shift with respect to the dot frequency wq is 2 wr / (wq + wr)². -/
theorem deriv_shift_ratio_wrt_dot_frequency (wr wq : ℝ) (hwr : 0 < wr) (hwq : 0 < wq) :
    deriv (fun wq ↦ (wq - wr) / (wq + wr)) wq = 2 * wr / (wq + wr) ^ 2 := by
  have hder : HasDerivAt (fun wq ↦ (wq - wr) / (wq + wr)) _ wq :=
    ((hasDerivAt_id' _).sub_const wr).fun_div ((hasDerivAt_id' _).add_const wr) (by positivity)
  rw [hder.deriv]
  ring

/-- The derivative of the transmission phase with respect to the downward resonator shift y is (k/2) / ((k/2)² + y²). -/
theorem deriv_transmission_phase_wrt_shift (k y : ℝ) (hk : 0 < k) (hy : 0 < y) :
    deriv (fun y ↦ arctan (2 * y / k)) y = k / 2 / ((k / 2) ^ 2 + y ^ 2) := by
  have hder : HasDerivAt (fun y ↦ arctan (2 * y / k)) _ y :=
    (((hasDerivAt_id' _).const_mul 2).div_const k).arctan
  rw [hder.deriv]
  field_simp

/-- When the dot frequency is 5/3 of the resonator frequency, the Bloch–Siegert shift is one quarter of the rotating-wave shift. -/
theorem shift_ratio_eq_quarter_at_five_thirds_resonator_frequency (wr : ℝ) (hwr : 0 < wr) :
    (5 * wr / 3 - wr) / (5 * wr / 3 + wr) = 1 / 4 := by
  field_simp
  ring

end BlochSiegertShiftAndTransmissionPhase
